import Mathlib

/-!
# Gas and surface resistances in series for vapour deposition on a wafer

A dilute vapour diffuses steadily through a stagnant gas layer of thickness dS, with diffusivity DS and mean molecular speed vS, and sticks to a wafer with probability s per impact. Fick's law and a drifting Maxwellian at the wall give the total resistance (source concentration over flux) dS/DS + rS, with surface resistance rS = (4/(s·vS))·(1 − s/2). The sticking probability inferred from rS is sofr = 4/(vS·rS + 2); sxS is the crossover sticking probability.

Multiplying the pressure by qS multiplies the gas resistance GS = dS/DS by qS; rS is assumed unchanged. From total resistances x at the original and y at the changed pressure, rS is estimated as (y − qS·x)/(1 − qS). Both measurements have independent errors with relative standard deviation eS; varpair is the estimate's variance, propagated to first order.
-/

open Real

namespace GasAndSurfaceResistancesInSeries

/-- At the sticking probability sxS = 4·DS/(vS·dS + 2·DS), the surface resistance equals the gas resistance dS/DS. -/
theorem surface_resistance_eq_gas_resistance_at_crossover (DS dS vS sxS : ℝ) (hDS : 0 < DS) (hdS : 0 < dS) (hvS : 0 < vS)
    (esxS : sxS = 4 * DS / (vS * dS + 2 * DS)) :
    4 / (sxS * vS) * (1 - sxS / 2) = dS / DS := by
  subst esxS
  field_simp
  ring

/-- The approximation 4·DS/(vS·dS) exceeds the crossover sticking probability sxS by the fraction 2·DS/(vS·dS). -/
theorem relative_excess_of_approximate_crossover (DS dS vS sxS : ℝ) (hDS : 0 < DS) (hdS : 0 < dS) (hvS : 0 < vS)
    (esxS : sxS = 4 * DS / (vS * dS + 2 * DS)) :
    4 * DS / (vS * dS) / sxS - 1 = 2 * DS / (vS * dS) := by
  subst esxS
  field_simp
  ring

/-- The logarithmic derivative of the inferred sticking probability sofr with respect to the surface resistance, d ln sofr/d ln rS, equals −(1 − sofr/2). -/
theorem log_derivative_of_sticking_probability_in_surface_resistance (vS rS sofr : ℝ) (hvS : 0 < vS) (hrS : 0 < rS) (esofr : sofr = 4 / (vS * rS + 2)) :
    rS * deriv (fun rS ↦ 4 / (vS * rS + 2)) rS / sofr = -(1 - sofr / 2) := by
  subst esofr
  have hder : HasDerivAt (fun rS ↦ 4 / (vS * rS + 2)) _ rS :=
    (hasDerivAt_const _ 4).fun_div (((hasDerivAt_id' _).const_mul vS).add_const 2) (by positivity)
  rw [hder.deriv]
  field_simp
  ring

/-- For qS ≠ 1, the two-pressure estimate applied to the total resistances GS + rS and qS·GS + rS eliminates the gas resistance and returns rS. -/
theorem two_pressure_estimate_recovers_surface_resistance (rS GS qS : ℝ) (hrS : 0 < rS) (hGS : 0 < GS) (hqS : 0 < qS) (hne : 1 - qS ≠ 0) :
    (qS * GS + rS - qS * (GS + rS)) / (1 - qS) = rS := by
  field_simp
  ring

/-- With relative error eS on each of the total resistances GS + rS and qS·GS + rS, the propagated variance of the estimated surface resistance is eS²·((qS·GS + rS)² + qS²·(GS + rS)²)/(1 − qS)². -/
theorem variance_of_two_pressure_estimate (x y rS GS eS qS varpair : ℝ) (hx : 0 < x) (hy : 0 < y) (hrS : 0 < rS) (hGS : 0 < GS)
    (heS : 0 < eS) (hqS : 0 < qS) (hne : 1 - qS ≠ 0) (hne1 : (1 - qS) ^ 2 ≠ 0)
    (evarpair : varpair = (deriv (fun y ↦ (y - qS * x) / (1 - qS)) y * eS * (qS * GS + rS)) ^ 2 + (deriv (fun x ↦ (y - qS * x) / (1 - qS)) x * eS * (GS + rS)) ^ 2) :
    varpair = eS ^ 2 * ((qS * GS + rS) ^ 2 + qS ^ 2 * (GS + rS) ^ 2) / (1 - qS) ^ 2 := by
  subst evarpair
  have hder1 : HasDerivAt (fun y ↦ (y - qS * x) / (1 - qS)) _ y :=
    ((hasDerivAt_id' _).sub_const (qS * x)).div_const (1 - qS)
  have hder2 : HasDerivAt (fun x ↦ (y - qS * x) / (1 - qS)) _ x :=
    (((hasDerivAt_id' _).const_mul qS).const_sub y).div_const (1 - qS)
  rw [hder1.deriv, hder2.deriv]
  field_simp

/-- At zero surface resistance, the propagated variance of the two-pressure estimate is the square of √2·eS·qS·GS/(1 − qS). -/
theorem variance_of_two_pressure_estimate_at_zero_surface_resistance (x y GS eS qS : ℝ) (hx : 0 < x) (hy : 0 < y) (hGS : 0 < GS) (heS : 0 < eS) (hqS : 0 < qS)
    (hne : 1 - qS ≠ 0) :
    (deriv (fun y ↦ (y - qS * x) / (1 - qS)) y * eS * (qS * GS + 0)) ^ 2 + (deriv (fun x ↦ (y - qS * x) / (1 - qS)) x * eS * (GS + 0)) ^ 2 = (√2 * eS * qS * GS / (1 - qS)) ^ 2 := by
  have hder1 : HasDerivAt (fun y ↦ (y - qS * x) / (1 - qS)) _ y :=
    ((hasDerivAt_id' _).sub_const (qS * x)).div_const (1 - qS)
  have hder2 : HasDerivAt (fun x ↦ (y - qS * x) / (1 - qS)) _ x :=
    (((hasDerivAt_id' _).const_mul qS).const_sub y).div_const (1 - qS)
  rw [hder1.deriv, hder2.deriv]
  field_simp
  rw [Real.sq_sqrt (by positivity)]
  ring

end GasAndSurfaceResistancesInSeries
